import Mathlib

/-!
# Energy released when a cubic supercell with a tetragonal defect relaxes

A cubic supercell of volume V, stress-free without its defect, contains one neutral point defect with a tetragonal elastic dipole. External pressure is zero. The energy is kept to second order in strain, with the perfect crystal's stiffness. The dipole components, minus the derivatives of the energy with respect to the normal strains at zero strain, are a along z and b along x and y, both positive; pm is their mean. The elastic constants are c1 = C₁₁ and c2 = C₁₂, with g = C₁₁ − C₁₂ and bulk modulus k. The normal strains are ex, ey, ez, their mean is tr3, and w is the elastic energy density. For the fully relaxed cell, th is the relative volume change, xs the strain along x and y, zs that along z, and drop the energy released. With only the shape relaxed, tm is the strain along z.
-/

open Real

namespace EnergyReleasedWhenACubicSupercell

/-- For normal strains, the elastic energy density of a cubic crystal is the sum of a volume term with the bulk modulus and a shape term with C₁₁ − C₁₂. -/
theorem energy_density_splits_into_volume_and_shape (c2 g ex ey ez c1 k tr3 w : ℝ) (hc2 : 0 < c2) (hg : 0 < g) (ec1 : c1 = c2 + g)
    (ek : k = (c1 + 2 * c2) / 3) (etr3 : tr3 = (ex + ey + ez) / 3)
    (ew : w = c1 * (ex ^ 2 + ey ^ 2 + ez ^ 2) / 2 + c2 * (ex * ey + ey * ez + ez * ex)) :
    w = k * (ex + ey + ez) ^ 2 / 2 + g * ((ex - tr3) ^ 2 + (ey - tr3) ^ 2 + (ez - tr3) ^ 2) / 2 := by
  subst ew etr3 ek ec1
  ring

/-- At the strains xs, xs and zs, the energy of the defect cell lies below that of the unstrained cell by drop, the sum of a volume term and a shape term. -/
theorem energy_change_at_relaxed_strains (a b V c2 g c1 k pm th drop xs zs : ℝ) (ha : 0 < a) (hb : 0 < b) (hV : 0 < V)
    (hc2 : 0 < c2) (hg : 0 < g) (ec1 : c1 = c2 + g) (ek : k = (c1 + 2 * c2) / 3)
    (epm : pm = (2 * b + a) / 3) (eth : th = pm / (V * k))
    (edrop : drop = V * k * th ^ 2 / 2 + (a - b) ^ 2 / (3 * V * g))
    (exs : xs = th / 3 - (a - b) / (3 * V * g))
    (ezs : zs = th / 3 + 2 * (a - b) / (3 * V * g)) :
    V * ((c2 + g) * (xs ^ 2 + xs ^ 2 + zs ^ 2) / 2 + c2 * (xs * xs + xs * zs + zs * xs)) - b * xs - b * xs - a * zs = -drop := by
  subst ezs exs edrop eth epm ek ec1
  field_simp
  ring

/-- If all three dipole components equal b, the energy released reduces to the bulk modulus times the square of the volume change b/k, divided by twice the cell volume. -/
theorem energy_release_for_isotropic_dipole (b V c2 g c1 k : ℝ) (hb : 0 < b) (hV : 0 < V) (hc2 : 0 < c2) (hg : 0 < g)
    (ec1 : c1 = c2 + g) (ek : k = (c1 + 2 * c2) / 3) :
    V * ((c2 + g + 2 * c2) / 3) * ((2 * b + b) / 3 / (V * ((c2 + g + 2 * c2) / 3))) ^ 2 / 2 + (b - b) ^ 2 / (3 * V * g) = k * (b / k) ^ 2 / (2 * V) := by
  subst ek ec1
  field_simp
  ring

/-- With strain tm along z and −tm/2 along x and y, which leaves the volume unchanged to first order, the energy of the defect cell changes by −(a − b)²/(3Vg). -/
theorem energy_change_for_shape_relaxation_at_fixed_volume (a b V c2 g tm : ℝ) (ha : 0 < a) (hb : 0 < b) (hV : 0 < V) (hc2 : 0 < c2) (hg : 0 < g)
    (etm : tm = 2 * (a - b) / (3 * V * g)) :
    V * ((c2 + g) * (((-tm) / 2) ^ 2 + ((-tm) / 2) ^ 2 + tm ^ 2) / 2 + c2 * ((-tm) / 2 * ((-tm) / 2) + (-tm) / 2 * tm + tm * ((-tm) / 2))) - b * ((-tm) / 2) - b * ((-tm) / 2) - a * tm = (-(a - b) ^ 2) / (3 * V * g) := by
  subst etm
  field_simp
  ring

end EnergyReleasedWhenACubicSupercell
